import Mathlib

/-!
# Fraction of released carbon retained during the oxidation of SiC

Planar, stoichiometric SiC is oxidised to SiO₂ with a uniform density of No formula units per volume. All silicon removed from the crystal enters the oxide, and no silicon or carbon comes from outside. An oxide of thickness x (or y) has then released No·x carbon atoms per area.

NCx is the residual carbon per area, at the interface or within the oxide, at thickness x. The retained fraction is fx = NCx/(No·x). The incremental retention px = (1/No)·dNCx/dx is the net gain in residual carbon per newly released carbon atom.

Two assumed growth histories are considered. In one, the residue saturates as NCx = Ac·(1 − exp(−x/lam)), where Ac is the limiting number of residual carbon atoms per area and lam is the characteristic oxide thickness for saturation. In the other, the residue stays constant at Ac. The quantities x, y, No, Ac and lam are positive.
-/

open Real

namespace FractionOfReleasedCarbonRetainedDuring

/-- For the saturating residue Ac·(1 − exp(−x/lam)), the derivative of the retained fraction with respect to the oxide thickness x equals (px − fx)/x, the incremental retention minus the retained fraction, divided by the thickness. -/
theorem retained_fraction_derivative_for_saturating_residue (x lam Ac No NCx fx px : ℝ) (hx : 0 < x) (hlam : 0 < lam) (hAc : 0 < Ac) (hNo : 0 < No)
    (eNCx : NCx = Ac * (1 - exp ((-x) / lam))) (efx : fx = NCx / (No * x))
    (epx : px = deriv (fun x ↦ Ac * (1 - exp ((-x) / lam))) x / No) :
    deriv (fun x ↦ Ac * (1 - exp ((-x) / lam)) / (No * x)) x = (px - fx) / x := by
  subst epx efx eNCx
  have hder1 : HasDerivAt (fun x ↦ Ac * (1 - exp ((-x) / lam)) / (No * x)) _ x :=
    ((((hasDerivAt_id' _).fun_neg.div_const lam).exp.const_sub 1).const_mul Ac).fun_div ((hasDerivAt_id' _).const_mul No) (by positivity)
  have hder2 : HasDerivAt (fun x ↦ Ac * (1 - exp ((-x) / lam))) _ x :=
    (((hasDerivAt_id' _).fun_neg.div_const lam).exp.const_sub 1).const_mul Ac
  rw [hder1.deriv, hder2.deriv]
  field_simp

/-- For a constant residue Ac, the derivative of the retained fraction Ac/(No·x) with respect to the oxide thickness x equals minus that fraction divided by x. -/
theorem retained_fraction_derivative_for_constant_residue (x Ac No : ℝ) (hx : 0 < x) (hAc : 0 < Ac) (hNo : 0 < No) :
    deriv (fun x ↦ Ac / (No * x)) x = (-(Ac / (No * x))) / x := by
  have hder : HasDerivAt (fun x ↦ Ac / (No * x)) _ x :=
    (hasDerivAt_const _ Ac).fun_div ((hasDerivAt_id' _).const_mul No) (by positivity)
  rw [hder.deriv]
  field_simp
  ring

/-- For a constant residue Ac, the retained fraction at oxide thickness 2y is half that at thickness y. -/
theorem doubling_thickness_halves_retained_fraction_at_constant_residue (y Ac No : ℝ) (hy : 0 < y) (hAc : 0 < Ac) (hNo : 0 < No) :
    Ac / (No * (2 * y)) = Ac / (No * y) / 2 := by
  ring

end FractionOfReleasedCarbonRetainedDuring
